import Mathlib

/-!
# Second and third moments of the anion site occupation in a carbonitride

In a carbonitride M(C₁₋ₓNₓ) on a rigid lattice, each anion site holds either nitrogen or carbon. The symbol x is the nitrogen fraction of the anion sites, taken to be positive, and q = x(1 − x). A site's occupation is 1 for nitrogen and 0 for carbon. Its deviation from the mean x is therefore 1 − x with probability x, and −x with probability 1 − x. The theorems are the algebraic identities that express the second and third moments of this deviation through q and x. With the sites treated as independent, these moments enter the second and third cumulants of the total C–N pair energy, which give the short-range-order corrections to the regular-solution free energy of mixing.
-/

open Real

namespace SecondAndThirdMomentsOfThe

/-- The mean square deviation of a site's occupation from x, with weight x for nitrogen and 1 − x for carbon, equals q = x(1 − x). -/
theorem site_occupation_variance (x q : ℝ) (hx : 0 < x) (eq : q = x * (1 - x)) :
    x * (1 - x) ^ 2 + (1 - x) * (-x) ^ 2 = q := by
  subst eq
  ring

/-- The mean cubed deviation of a site's occupation from x, with weight x for nitrogen and 1 − x for carbon, equals q(1 − 2x). -/
theorem site_occupation_third_central_moment (x q : ℝ) (hx : 0 < x) (eq : q = x * (1 - x)) :
    x * (1 - x) ^ 3 + (1 - x) * (-x) ^ 3 = q * (1 - 2 * x) := by
  subst eq
  ring

end SecondAndThirdMomentsOfThe
